import Mathlib

/-!
# Potential gradient in an undoped body between two gates and a source plane

Two gates face each other across a long, undoped, charge-free semiconductor body that ends on an equipotential source face. Each gate dielectric (thickness t_ox, permittivity ε_ox) is replaced by a layer with the semiconductor's permittivity ε and thickness a = (ε/ε_ox)t_ox. This gives a uniform semi-infinite strip with gate spacing T = t_s + 2a, where t_s is the semiconductor thickness. The coordinate x is the distance from the source face, and y is the distance from the lower gate in this strip. The source face x = 0 is at potential zero, and both gates, y = 0 and y = T, are at electrostatic potential Vg. The bounded solution of Laplace's equation in the strip, taken here as given, is

φ(x, y) = (2Vg/π) arctan[sinh(πx/T)/sin(πy/T)].

The theorems compute its partial derivatives, which are the negatives of the electric field components.
-/

open Real

namespace PotentialGradientInAnUndopedBody

/-- For positive x, y, T and Vg with sin(πy/T) ≠ 0, the derivative of the potential along the gates is ∂φ/∂x = (2Vg/T) cosh(πx/T) sin(πy/T)/[sinh²(πx/T) + sin²(πy/T)]. -/
theorem potential_derivative_along_gates (x y T Vg : ℝ) (hx : 0 < x) (hy : 0 < y) (hT : 0 < T) (hVg : 0 < Vg)
    (hne : sin (π * y / T) ≠ 0) (hne1 : (sinh (π * x / T)) ^ 2 + (sin (π * y / T)) ^ 2 ≠ 0) :
    deriv (fun x ↦ 2 * Vg / π * arctan (sinh (π * x / T) / sin (π * y / T))) x = 2 * Vg / T * cosh (π * x / T) * sin (π * y / T) / ((sinh (π * x / T)) ^ 2 + (sin (π * y / T)) ^ 2) := by
  have hder : HasDerivAt (fun x ↦ 2 * Vg / π * arctan (sinh (π * x / T) / sin (π * y / T))) _ x :=
    ((((hasDerivAt_id' _).const_mul π).div_const T).sinh.div_const (sin (π * y / T))).arctan.const_mul (2 * Vg / π)
  rw [hder.deriv]
  field_simp
  ring

/-- For positive x, y, T and Vg with sin(πy/T) ≠ 0, the derivative of the potential normal to the gates is ∂φ/∂y = −(2Vg/T) sinh(πx/T) cos(πy/T)/[sinh²(πx/T) + sin²(πy/T)]. -/
theorem potential_derivative_normal_to_gates (x y T Vg : ℝ) (hx : 0 < x) (hy : 0 < y) (hT : 0 < T) (hVg : 0 < Vg)
    (hne : sin (π * y / T) ≠ 0) (hne1 : (sinh (π * x / T)) ^ 2 + (sin (π * y / T)) ^ 2 ≠ 0) :
    deriv (fun y ↦ 2 * Vg / π * arctan (sinh (π * x / T) / sin (π * y / T))) y = (-2) * Vg / T * sinh (π * x / T) * cos (π * y / T) / ((sinh (π * x / T)) ^ 2 + (sin (π * y / T)) ^ 2) := by
  have hder : HasDerivAt (fun y ↦ 2 * Vg / π * arctan (sinh (π * x / T) / sin (π * y / T))) _ y :=
    ((hasDerivAt_const _ (sinh (π * x / T))).fun_div (((hasDerivAt_id' _).const_mul π).div_const T).sin hne).arctan.const_mul (2 * Vg / π)
  rw [hder.deriv]
  field_simp
  ring

end PotentialGradientInAnUndopedBody
